import Mathlib

/-!
# Tie-line counts in a metal–Si–O phase diagram and the contact of Al₂O₃ with Si

An isothermal metal–Si–O section in bulk equilibrium, with stable phases of fixed composition and at most three coexisting, is tiled by triangles. With b binary and t ternary compounds (positive reals here), it has 3+b+t vertices, 3+b edge segments and 1+b+2t triangles; these counts are taken as given.

In an Al–Si–O model, ga and gs are the Gibbs energies of formation of Al₂O₃ and SiO₂, and dl is that of forming mullite, Al₆Si₂O₁₃, from these oxides, all per mole of formula units. Mullite's formation energy from the elements is 3ga+2gs+dl. Chemical potentials are per mole of atoms, measured from the pure elements; z is that of oxygen. Coexistence of Si and Al₂O₃ sets μ_Si = 0 and μ_Al = (ga−3z)/2. Al joins this pair at z = ga/3, mullite at z = gs/2+dl/4.
-/

open Real

namespace TieLineCountsInAMetal

/-- Taking three sides for each of the 1 + b + 2t triangles, subtracting the 3 + b edge segments and halving gives b + 3t, the count of interior tie lines. -/
theorem interior_tie_line_count_from_triangle_sides (b t : ℝ) (hb : 0 < b) (ht : 0 < t) :
    (3 * (1 + b + 2 * t) - (3 + b)) / 2 = b + 3 * t := by
  ring

/-- With 3 + b + t vertices, 3 + b edge segments, b + 3t interior tie lines and 1 + b + 2t triangles, vertices minus sides plus triangles equals 1. -/
theorem phase_diagram_counts_satisfy_euler_formula (b t : ℝ) (hb : 0 < b) (ht : 0 < t) :
    3 + b + t - (3 + b + (b + 3 * t)) + (1 + b + 2 * t) = 1 := by
  ring

/-- With μ_Si = 0 and μ_Al = (ga − 3z)/2, the formation energy of mullite minus the chemical potentials of its atoms equals 2gs + dl − 4z per mole of formula units. -/
theorem mullite_height_above_silicon_alumina_plane (ga gs dl z : ℝ) :
    3 * ga + 2 * gs + dl - 6 * (ga - 3 * z) / 2 - 13 * z = 2 * gs + dl - 4 * z := by
  ring

/-- The oxygen potential at which mullite joins Si and Al₂O₃, minus that at which Al joins them, equals −ΔG₁/12. Here ΔG₁ = 2(2ga − 3gs) − 3dl is the Gibbs energy of the reaction 8 Al + 3 Al₆Si₂O₁₃ → 13 Al₂O₃ + 6 Si. -/
theorem oxygen_potential_bounds_differ_by_reaction_energy (ga gs dl : ℝ) :
    gs / 2 + dl / 4 - ga / 3 = (-(2 * (2 * ga - 3 * gs) - 3 * dl)) / 12 := by
  ring

end TieLineCountsInAMetal
